import Mathlib

/-!
# Ceiling on the measured trap loss in an insulated-gate heterostructure

A gate insulator (capacitance xd) lies on a barrier (capacitance xb) above a grounded, ideally conducting electron gas. Both layers are lossless, and xs = xd + xb. Insulator/barrier interface traps of equilibrium capacitance xt exchange electrons only with the gas and relax, at fixed interface potential, with one time constant τ. Capacitances are per area, and r = xt/xs. At angular frequency ω the measured small-signal complex capacitance is xd·xb/xs + dCs/(1 + jx), where x = ωτ/(1 + r) and dCs = (xd²/xs)·r/(1 + r). The loss (conductance over ω) is dCs·x/(1 + x²). Pf is its peak height, and p is Pf divided by the ceiling xd²/(2xs). With several time constants, u − jv is the traps' complex capacitance, and the loss is xd²v/((xs + u)² + v²). These response formulas are taken as given.
-/

open Real

namespace CeilingOnTheMeasuredTrapLoss

/-- The low-frequency capacitance xd(xb + xt)/(xs + xt) exceeds the high-frequency capacitance xd·xb/xs by the step dCs. -/
theorem low_minus_high_frequency_capacitance_eq_step (xd xb xt xs dCs : ℝ) (hxd : 0 < xd) (hxb : 0 < xb) (hxt : 0 < xt) (exs : xs = xd + xb)
    (edCs : dCs = xd ^ 2 / xs * (xt / xs) / (1 + xt / xs)) :
    xd * (xb + xt) / (xs + xt) - xd * xb / xs = dCs := by
  subst edCs exs
  field_simp
  ring

/-- For x > 0, the loss shape x/(1 + x²) falls short of 1/2 by exactly (x − 1)²/(2(1 + x²)). -/
theorem half_minus_loss_shape_eq_weighted_square (x : ℝ) (hx : 0 < x) :
    1 / 2 - x / (1 + x ^ 2) = (x - 1) ^ 2 / (2 * (1 + x ^ 2)) := by
  field_simp
  ring

/-- The peak loss Pf = xd²·xt/(2xs(xs + xt)) equals half the capacitance step dCs. -/
theorem peak_loss_eq_half_capacitance_step (xd xb xt xs Pf dCs : ℝ) (hxd : 0 < xd) (hxb : 0 < xb) (hxt : 0 < xt)
    (exs : xs = xd + xb) (ePf : Pf = xd ^ 2 * xt / (2 * xs * (xs + xt)))
    (edCs : dCs = xd ^ 2 / xs * (xt / xs) / (1 + xt / xs)) :
    Pf = dCs / 2 := by
  subst edCs ePf exs
  field_simp

/-- Half the difference between the insulator capacitance and the high-frequency capacitance equals the ceiling xd²/(2xs). -/
theorem half_insulator_minus_high_frequency_capacitance_eq_ceiling (xd xb xs : ℝ) (hxd : 0 < xd) (hxb : 0 < xb) (exs : xs = xd + xb) :
    (xd - xd * xb / xs) / 2 = xd ^ 2 / (2 * xs) := by
  subst exs
  field_simp
  ring

/-- The peak loss as a fraction of its ceiling and the ratio xs/(xs + xt) of the measured time constant to τ add up to 1. -/
theorem peak_fraction_add_time_constant_ratio_eq_one (xd xb xt xs Pf : ℝ) (hxd : 0 < xd) (hxb : 0 < xb) (hxt : 0 < xt) (exs : xs = xd + xb)
    (ePf : Pf = xd ^ 2 * xt / (2 * xs * (xs + xt))) :
    Pf / (xd ^ 2 / (2 * xs)) + xs / (xs + xt) = 1 := by
  subst ePf exs
  field_simp
  ring

/-- Inserting the trap capacitance ratio r = p/(1 − p) into the peak fraction r/(1 + r) returns p. -/
theorem trap_ratio_formula_inverts_peak_fraction (p : ℝ) (hp : 0 < p) (hne : 1 + p / (1 - p) ≠ 0) (hne1 : 1 - p ≠ 0) :
    p / (1 - p) / (1 + p / (1 - p)) = p := by
  field_simp
  ring

/-- For the inferred trap capacitance ratio r = p/(1 − p), the logarithmic sensitivity p·d(ln r)/dp equals 1 + r. -/
theorem log_sensitivity_of_inferred_trap_ratio (p : ℝ) (hp : 0 < p) (hne : 1 - p ≠ 0) :
    p * deriv (fun p ↦ log (p / (1 - p))) p = 1 + p / (1 - p) := by
  have hder : HasDerivAt (fun p ↦ log (p / (1 - p))) _ p :=
    ((hasDerivAt_id' _).fun_div ((hasDerivAt_id' _).const_sub 1) hne).log (by positivity)
  rw [hder.deriv]
  field_simp
  ring

/-- The peak loss equals half the insulator capacitance divided by (1 + xb/xd)(1 + xs/xt). -/
theorem peak_loss_factored_by_half_insulator_capacitance (xd xb xt xs Pf : ℝ) (hxd : 0 < xd) (hxb : 0 < xb) (hxt : 0 < xt) (exs : xs = xd + xb)
    (ePf : Pf = xd ^ 2 * xt / (2 * xs * (xs + xt))) :
    Pf = xd / 2 / ((1 + xb / xd) * (1 + xs / xt)) := by
  subst ePf exs
  field_simp
  ring

/-- The peak loss equals xd²/(2xb) divided by (1 + xd/xb)(1 + xs/xt). -/
theorem peak_loss_factored_by_insulator_sq_over_twice_barrier (xd xb xt xs Pf : ℝ) (hxd : 0 < xd) (hxb : 0 < xb) (hxt : 0 < xt) (exs : xs = xd + xb)
    (ePf : Pf = xd ^ 2 * xt / (2 * xs * (xs + xt))) :
    Pf = xd ^ 2 / (2 * xb) / ((1 + xd / xb) * (1 + xs / xt)) := by
  subst ePf exs
  field_simp
  ring

/-- At fixed xb and xt, −(xd/Pf)·∂Pf/∂xd equals −2 + xd/xs + xd/(xs + xt). This is the local exponent of the peak loss in the insulator thickness, which is proportional to 1/xd. -/
theorem peak_loss_insulator_thickness_exponent (xd xb xt xs Pf : ℝ) (hxd : 0 < xd) (hxb : 0 < xb) (hxt : 0 < xt) (exs : xs = xd + xb)
    (ePf : Pf = xd ^ 2 * xt / (2 * xs * (xs + xt))) :
    (-xd) * deriv (fun xd ↦ xd ^ 2 * xt / (2 * (xd + xb) * (xd + xb + xt))) xd / Pf = (-2) + xd / xs + xd / (xs + xt) := by
  subst ePf exs
  have hder : HasDerivAt (fun xd ↦ xd ^ 2 * xt / (2 * (xd + xb) * (xd + xb + xt))) _ xd :=
    (((hasDerivAt_id' _).fun_pow 2).mul_const xt).fun_div ((((hasDerivAt_id' _).add_const xb).const_mul 2).fun_mul (((hasDerivAt_id' _).add_const xb).add_const xt)) (by positivity)
  rw [hder.deriv]
  field_simp
  ring

/-- At fixed xd and xt, −(xb/Pf)·∂Pf/∂xb equals xb/xs + xb/(xs + xt). This is the local exponent of the peak loss in the barrier thickness, which is proportional to 1/xb. -/
theorem peak_loss_barrier_thickness_exponent (xd xb xt xs Pf : ℝ) (hxd : 0 < xd) (hxb : 0 < xb) (hxt : 0 < xt) (exs : xs = xd + xb)
    (ePf : Pf = xd ^ 2 * xt / (2 * xs * (xs + xt))) :
    (-xb) * deriv (fun xb ↦ xd ^ 2 * xt / (2 * (xd + xb) * (xd + xb + xt))) xb / Pf = xb / xs + xb / (xs + xt) := by
  subst ePf exs
  have hder : HasDerivAt (fun xb ↦ xd ^ 2 * xt / (2 * (xd + xb) * (xd + xb + xt))) _ xb :=
    (hasDerivAt_const _ (xd ^ 2 * xt)).fun_div ((((hasDerivAt_id' _).const_add xd).const_mul 2).fun_mul (((hasDerivAt_id' _).const_add xd).add_const xt)) (by positivity)
  rw [hder.deriv]
  field_simp
  ring

/-- For positive u and v, the loss with several time constants falls short of xd²/(2(xs + u)) by exactly xd²(xs + u − v)²/[2(xs + u)((xs + u)² + v²)]. -/
theorem bound_minus_loss_with_several_time_constants_eq_weighted_square (xd xb u v xs : ℝ) (hxd : 0 < xd) (hxb : 0 < xb) (hu : 0 < u) (hv : 0 < v)
    (exs : xs = xd + xb) :
    xd ^ 2 / (2 * (xs + u)) - xd ^ 2 * v / ((xs + u) ^ 2 + v ^ 2) = xd ^ 2 * (xs + u - v) ^ 2 / (2 * (xs + u) * ((xs + u) ^ 2 + v ^ 2)) := by
  subst exs
  field_simp
  ring

end CeilingOnTheMeasuredTrapLoss
